import Mathlib

/-!
# Falk–Bruch bounds: the imaginary-time weight function and the harmonic oscillator

The Falk–Bruch bounds c·f(βg/(4c)) ≤ χ/β ≤ c confine the static susceptibility χ of an observable A in thermal equilibrium under a Hamiltonian H. Here c is the variance of A, g = ⟨[A,[H,A]]⟩, β = 1/(k_B·T), and f is defined by f(u·tanh u) = (tanh u)/u. The gap above the lower bound is an integral over reduced imaginary time s with a weight w(s), whose parameter t solves t·tanh t = βg/(4c); den stands for t + sinh t·cosh t.

For the coordinate of a harmonic oscillator, ms is the reduced mass, om the angular frequency, hb is ħ and be is β, all positive. The premises are the reduced frequency tho = be·hb·om/2, the variance cho = hb/(2·ms·om·tanh tho), the mean double commutator gho = hb²/ms and the static susceptibility chiho = 1/(ms·om²).
-/

open Real

namespace FalkBruchBoundsTheImaginaryTime

/-- For t > 0 and s > 0, the weight w(s) = [1 − ((sinh t + t·cosh t)·cosh(ts) − ts·sinh t·sinh(ts))/den]/t⁴ has the derivative w′(s) = −cosh t·cosh(ts)·(tanh(ts) − s·tanh t)/(t²·den) with respect to s. -/
theorem weight_function_derivative (t s den : ℝ) (ht : 0 < t) (hs : 0 < s) (eden : den = t + sinh t * cosh t) :
    deriv (fun s ↦ (1 - ((sinh t + t * cosh t) * cosh (t * s) - t * s * sinh t * sinh (t * s)) / (t + sinh t * cosh t)) / t ^ 4) s = (-cosh t) * cosh (t * s) * (tanh (t * s) - s * tanh t) / (t ^ 2 * den) := by
  subst eden
  have hder : HasDerivAt (fun s ↦ (1 - ((sinh t + t * cosh t) * cosh (t * s) - t * s * sinh t * sinh (t * s)) / (t + sinh t * cosh t)) / t ^ 4) _ s :=
    ((((((hasDerivAt_id' _).const_mul t).cosh.const_mul (sinh t + t * cosh t)).fun_sub ((((hasDerivAt_id' _).const_mul t).mul_const (sinh t)).fun_mul ((hasDerivAt_id' _).const_mul t).sinh)).div_const (t + sinh t * cosh t)).const_sub 1).div_const (t ^ 4)
  rw [hder.deriv]
  simp only [Real.sinh_eq, Real.cosh_eq, Real.tanh_eq_sinh_div_cosh]
  field_simp
  ring

/-- With the harmonic oscillator's variance c and mean double commutator g, the reduced frequency t = βħω/2 satisfies βg/(4c) = t·tanh t. -/
theorem harmonic_reduced_frequency_solves_parameter_equation (ms om hb be tho cho gho : ℝ) (hms : 0 < ms) (hom : 0 < om) (hhb : 0 < hb) (hbe : 0 < be)
    (etho : tho = be * hb * om / 2) (echo : cho = hb / (2 * ms * om * tanh tho))
    (egho : gho = hb ^ 2 / ms) :
    be * gho / (4 * cho) = tho * tanh tho := by
  subst egho echo etho
  field_simp
  ring

/-- With the harmonic oscillator's static susceptibility χ and variance c, the ratio χ/(βc) equals (tanh t)/t at t = βħω/2. -/
theorem harmonic_susceptibility_ratio_eq_tanh_div (ms om hb be chiho tho cho : ℝ) (hms : 0 < ms) (hom : 0 < om) (hhb : 0 < hb)
    (hbe : 0 < be) (echiho : chiho = 1 / (ms * om ^ 2)) (etho : tho = be * hb * om / 2)
    (echo : cho = hb / (2 * ms * om * tanh tho)) :
    chiho / (be * cho) = tanh tho / tho := by
  subst echo etho echiho
  field_simp

end FalkBruchBoundsTheImaginaryTime
